import Mathlib

/-!
# Site occupation probabilities in the Gutzwiller approximation for a spin-polarised band

Consider a one-band Hubbard model at zero temperature with fixed spin fillings a = n↑ and b = n↓. A site is doubly occupied with probability x, occupied by an up electron alone with probability pa = a − x, by a down electron alone with probability pb = b − x, and empty with probability ph = 1 − a − b + x. In the uncorrelated Fermi sea, x = a·b. The Gutzwiller trial state multiplies the Fermi-sea amplitudes by a factor g for each doubly occupied site. The premise is the Gutzwiller approximation, which counts configurations without intersite correlations. It gives g = √(x·ph/(pa·pb)) and the band-narrowing factor of the up spin, q↑ = [√(pa·ph) + √(x·pb)]²/[a(1 − a)]. The theorems are algebraic identities for these expressions.
-/

open Real

namespace SiteOccupationProbabilitiesInTheGutzwiller

/-- At the uncorrelated double occupancy x = a·b, the expression g = √(x·ph/(pa·pb)) equals 1, provided both fillings are positive and pa·pb is nonzero. -/
theorem gutzwiller_weight_eq_one_at_uncorrelated_double_occupancy (a b : ℝ) (ha : 0 < a) (hb : 0 < b) (hne : (a - a * b) * (b - a * b) ≠ 0) :
    √(a * b * (1 - a - b + a * b) / ((a - a * b) * (b - a * b))) = 1 := by
  grind

/-- The probability pa + x that a site holds an up electron, times the probability ph + pb that it holds none, equals a(1 − a), the denominator of q↑. -/
theorem narrowing_factor_denominator_in_site_probabilities (x a b pa pb ph : ℝ) (hx : 0 < x) (ha : 0 < a) (hb : 0 < b) (epa : pa = a - x)
    (epb : pb = b - x) (eph : ph = 1 - a - b + x) :
    (pa + x) * (ph + pb) = a * (1 - a) := by
  subst eph epb epa
  ring

end SiteOccupationProbabilitiesInTheGutzwiller
